import Mathlib

/-!
# Water feedback in HF vapour etching of silicon dioxide in a stirred flow reactor

Hydrogen fluoride vapour etches silicon dioxide by SiO₂ + 4 HF → SiF₄ + 2 H₂O in an ideally stirred reactor at constant temperature and pressure. HF is in excess, and the oxide removal flux, in moles of SiO₂ per area and time, is k times the water concentration, with k constant. The surface therefore supplies water at the rate 2·A·k times this concentration, and water leaves only through the outlet.

A is the constant exposed oxide area, V the gas volume, and Q the volumetric flow, equal at inlet and outlet. The water concentration is ci in the feed, c0 in the reactor at time zero, ct at time t, and cs in the steady state. The rate constant lam is (Q − 2·A·k)/V.
-/

open Real

namespace WaterFeedbackInHfVapourEtching

/-- At the water concentration cs = ci/(1 − 2·A·k/Q), with Q ≠ 2·A·k, the net inflow of water and its production at the oxide surface add up to zero. -/
theorem steady_water_concentration_satisfies_balance (A k Q ci cs : ℝ) (hA : 0 < A) (hk : 0 < k) (hQ : 0 < Q) (hci : 0 < ci)
    (hne : 1 - 2 * A * k / Q ≠ 0) (ecs : cs = ci / (1 - 2 * A * k / Q)) :
    Q * (ci - cs) + 2 * A * k * cs = 0 := by
  subst ecs
  grind

/-- For Q ≠ 2·A·k, the water concentration c0·exp(−lam·t) + Q·ci·(1 − exp(−lam·t))/(V·lam) satisfies the water balance: V times its time derivative equals net inflow plus production at the surface. -/
theorem transient_water_concentration_satisfies_balance (A k Q V ci c0 t lam ct : ℝ) (hA : 0 < A) (hk : 0 < k) (hQ : 0 < Q) (hV : 0 < V)
    (hci : 0 < ci) (hc0 : 0 < c0) (ht : 0 < t) (hne : V * lam ≠ 0)
    (hne1 : V * ((Q - 2 * A * k) / V) ≠ 0) (elam : lam = (Q - 2 * A * k) / V)
    (ect : ct = c0 * exp ((-lam) * t) + Q * ci * (1 - exp ((-lam) * t)) / (V * lam)) :
    V * deriv (fun t ↦ c0 * exp ((-((Q - 2 * A * k) / V)) * t) + Q * ci * (1 - exp ((-((Q - 2 * A * k) / V)) * t)) / (V * ((Q - 2 * A * k) / V))) t = Q * (ci - ct) + 2 * A * k * ct := by
  subst ect elam
  have hder : HasDerivAt (fun t ↦ c0 * exp ((-((Q - 2 * A * k) / V)) * t) + Q * ci * (1 - exp ((-((Q - 2 * A * k) / V)) * t)) / (V * ((Q - 2 * A * k) / V))) _ t :=
    (((hasDerivAt_id' _).const_mul (-((Q - 2 * A * k) / V))).exp.const_mul c0).fun_add (((((hasDerivAt_id' _).const_mul (-((Q - 2 * A * k) / V))).exp.const_sub 1).const_mul (Q * ci)).div_const (V * ((Q - 2 * A * k) / V)))
  rw [hder.deriv]
  grind

/-- For Q ≠ 2·A·k, the expression for the time-dependent water concentration takes the value c0 at time zero. -/
theorem transient_water_concentration_at_time_zero (A k Q V ci c0 : ℝ) (hA : 0 < A) (hk : 0 < k) (hQ : 0 < Q) (hV : 0 < V) (hci : 0 < ci)
    (hc0 : 0 < c0) (hne : V * ((Q - 2 * A * k) / V) ≠ 0) :
    c0 * exp ((-((Q - 2 * A * k) / V)) * 0) + Q * ci * (1 - exp ((-((Q - 2 * A * k) / V)) * 0)) / (V * ((Q - 2 * A * k) / V)) = c0 := by
  norm_num

/-- The relative sensitivity of the steady water concentration to the rate coefficient, (k/cs)·dcs/dk, equals β/(1 − β) with β = 2·A·k/Q. -/
theorem relative_sensitivity_of_steady_water_to_rate_coefficient (A k Q ci cs : ℝ) (hA : 0 < A) (hk : 0 < k) (hQ : 0 < Q) (hci : 0 < ci)
    (hne : 1 - 2 * A * k / Q ≠ 0) (hne1 : cs ≠ 0) (ecs : cs = ci / (1 - 2 * A * k / Q)) :
    k * deriv (fun k ↦ ci / (1 - 2 * A * k / Q)) k / cs = 2 * A * k / Q / (1 - 2 * A * k / Q) := by
  subst ecs
  have hder : HasDerivAt (fun k ↦ ci / (1 - 2 * A * k / Q)) _ k :=
    (hasDerivAt_const _ ci).fun_div ((((hasDerivAt_id' _).const_mul (2 * A)).div_const Q).const_sub 1) hne
  rw [hder.deriv]
  field_simp
  ring

end WaterFeedbackInHfVapourEtching
